import Mathlib

/-!
# Forepump speed for a foreline with constant or pressure-dependent conductance

An ideal gas flows steadily and isothermally, with throughput Qs, from a high-vacuum pump through a foreline to a forepump. Speed is throughput divided by local pressure. The high-vacuum pump tolerates outlet pressures up to p_c, so its least backing speed is Sz = Qs/p_c. Cz is a constant foreline conductance (throughput divided by pressure drop).

For laminar flow in a long tube of radius a, r is distance from the axis, et viscosity, ze wall slip length, and g = −dP/dz the pressure fall per unit length downstream. With ze proportional to 1/P, the conductance c(P) is linear in pressure P. Define w = p_c·c′(p_c)/c(p_c) and x = Sz/c(p_c); y is the fraction of p_c lost along the line when the outlet is at p_c. Taken as given: x = y − w·y²/2, and the least forepump speed is Sz/(1−y), versus Sz/(1−x) for constant conductance c(p_c).
-/

open Real

namespace ForepumpSpeedForAForelineWith

/-- For a constant conductance Cz and a forepump speed Sz·Cz/(Cz − Sz), the forepump inlet pressure plus the pressure drop Qs/Cz along the line equals Qs/Sz, the greatest tolerated outlet pressure. -/
theorem constant_conductance_speed_gives_critical_outlet_pressure (Qs Sz Cz : ℝ) (hQs : 0 < Qs) (hSz : 0 < Sz) (hCz : 0 < Cz)
    (hne : Sz * Cz / (Cz - Sz) ≠ 0) (hne1 : Cz - Sz ≠ 0) :
    Qs / (Sz * Cz / (Cz - Sz)) + Qs / Cz = Qs / Sz := by
  field_simp
  ring

/-- The axial velocity profile u(r) = g·(a² − r² + 2·a·ze)/(4·et) satisfies the slip condition u(a) = −ze·u′(a) at the tube wall. -/
theorem tube_velocity_profile_satisfies_wall_slip_condition (a ze et g : ℝ) (ha : 0 < a) (hze : 0 < ze) (het : 0 < et) (hg : 0 < g) :
    g * (a ^ 2 - a ^ 2 + 2 * a * ze) / (4 * et) = (-ze) * deriv (fun r ↦ g * (a ^ 2 - r ^ 2 + 2 * a * ze) / (4 * et)) a := by
  have hder : HasDerivAt (fun r ↦ g * (a ^ 2 - r ^ 2 + 2 * a * ze) / (4 * et)) _ a :=
    (((((hasDerivAt_id' _).fun_pow 2).const_sub (a ^ 2)).add_const (2 * a * ze)).const_mul g).div_const (4 * et)
  rw [hder.deriv]
  ring

/-- With x = y − w·y²/2, the relative correction (1 − x)/(1 − y) − 1 of the least forepump speed over its constant-conductance value equals w·y²/(2·(1 − y)). -/
theorem relative_speed_correction_for_linear_conductance (w y : ℝ) (hw : 0 < w) (hy : 0 < y) (hne : 1 - y ≠ 0) (hne1 : 2 * (1 - y) ≠ 0) :
    (1 - (y - w * y ^ 2 / 2)) / (1 - y) - 1 = w * y ^ 2 / (2 * (1 - y)) := by
  field_simp
  ring

end ForepumpSpeedForAForelineWith
